import Mathlib

/-!
# Adatom density at the edges of a terrace on a vicinal surface

On a vicinal semiconductor surface under a beam, adatoms diffuse across a terrace between two straight steps and can desorb. The steps hold the adatom density at its equilibrium value, no islands nucleate, and the steady density profile is computed with the steps at rest.

Ls is the terrace width, Ds the adatom diffusivity, ts the adatom lifetime against desorption, Fs the beam flux and cs the equilibrium adatom density, all positive. Then cs / ts is the desorption flux at equilibrium density, and √(Ds · ts) is the diffusion length. With x measured from the terrace centre, the density profile is

c(x) = cs + (Fs − cs / ts) · ts · (1 − cosh(x / √(Ds · ts)) / cosh(Ls / (2 · √(Ds · ts)))).
-/

open Real

namespace AdatomDensityAtTheEdgesOf

/-- At the right edge of the terrace, x = Ls / 2, the density profile takes the equilibrium value cs. -/
theorem adatom_density_at_right_edge_eq_equilibrium (Ls Ds ts Fs cs : ℝ) (hLs : 0 < Ls) (hDs : 0 < Ds) (hts : 0 < ts) (hFs : 0 < Fs)
    (hcs : 0 < cs) :
    cs + (Fs - cs / ts) * ts * (1 - cosh (Ls / 2 / √(Ds * ts)) / cosh (Ls / (2 * √(Ds * ts)))) = cs := by
  field_simp
  ring

/-- At the left edge of the terrace, x = −Ls / 2, the density profile takes the equilibrium value cs. -/
theorem adatom_density_at_left_edge_eq_equilibrium (Ls Ds ts Fs cs : ℝ) (hLs : 0 < Ls) (hDs : 0 < Ds) (hts : 0 < ts) (hFs : 0 < Fs)
    (hcs : 0 < cs) :
    cs + (Fs - cs / ts) * ts * (1 - cosh ((-Ls) / 2 / √(Ds * ts)) / cosh (Ls / (2 * √(Ds * ts)))) = cs := by
  simp only [Real.sinh_eq, Real.cosh_eq, Real.tanh_eq_sinh_div_cosh]
  field_simp
  ring

end AdatomDensityAtTheEdgesOf
